import Mathlib

/-!
# Error of a resistance inferred from the reflection of a voltage pulse

A uniform lossless line of characteristic impedance Zs ends in an ideal resistor Rs. A matched source launches one rectangular voltage pulse. The reflection coefficient gg = Γ = (Rs−Zs)/(Rs+Zs), reflected over incident pulse height, is read as Γ+δ with |δ| ≤ ε < 1−|Γ|. The resistance is inferred by substituting this reading for Γ in Zs(1+Γ)/(1−Γ).

The symbol dl is the reading error δ or its bound ε, as each comment specifies. In the pulse-height theorem, w is the incident height, and na and nb are the errors in reading the incident and reflected heights. Elsewhere, w is the amplification factor A = 2/(1−Γ²) and y is κ = 1/(1−Γ), so the inferred resistance has relative error Aδ/(1−κδ). The theorems assume all their variables positive, including gg and the errors.
-/

open Real

namespace ErrorOfAResistanceInferredFrom

/-- The reflection coefficient Γ = (Rs−Zs)/(Rs+Zs) satisfies 1−Γ² = 4·Rs·Zs/(Rs+Zs)². -/
theorem one_sub_reflection_coefficient_sq (Rs Zs : ℝ) (hRs : 0 < Rs) (hZs : 0 < Zs) :
    1 - ((Rs - Zs) / (Rs + Zs)) ^ 2 = 4 * Rs * Zs / (Rs + Zs) ^ 2 := by
  field_simp
  ring

/-- Inserting the true reflection coefficient Γ = (Rs−Zs)/(Rs+Zs) into Zs(1+Γ)/(1−Γ) returns the resistance Rs. -/
theorem resistance_recovered_from_reflection_coefficient (Rs Zs : ℝ) (hRs : 0 < Rs) (hZs : 0 < Zs) (hne : 1 - (Rs - Zs) / (Rs + Zs) ≠ 0) :
    Zs * (1 + (Rs - Zs) / (Rs + Zs)) / (1 - (Rs - Zs) / (Rs + Zs)) = Rs := by
  grind

/-- With dl the reading bound ε, at the resistance ratio r = Rs/Zs = ε/(2−ε) the reflection coefficient Γ = (r−1)/(r+1) satisfies 1+Γ = ε. -/
theorem one_add_reflection_eq_bound_at_lower_ratio (dl : ℝ) (hdl : 0 < dl) (hne : dl / (2 - dl) + 1 ≠ 0) (hne1 : 2 - dl ≠ 0) :
    1 + (dl / (2 - dl) - 1) / (dl / (2 - dl) + 1) = dl := by
  field_simp
  ring

/-- With dl the reading bound ε, at the resistance ratio r = Rs/Zs = (2−ε)/ε the reflection coefficient Γ = (r−1)/(r+1) satisfies 1−Γ = ε. -/
theorem one_sub_reflection_eq_bound_at_upper_ratio (dl : ℝ) (hdl : 0 < dl) (hne : (2 - dl) / dl + 1 ≠ 0) :
    1 - ((2 - dl) / dl - 1) / ((2 - dl) / dl + 1) = dl := by
  field_simp
  ring

/-- If the incident height w is read as w+na and the reflected height gg·w as gg·w+nb, the reflected reading divided by the incident reading, minus gg, equals (nb−gg·na)/(w+na). -/
theorem reflection_error_from_pulse_height_errors (w gg na nb : ℝ) (hw : 0 < w) (hgg : 0 < gg) (hna : 0 < na) (hnb : 0 < nb) :
    (gg * w + nb) / (w + na) - gg = (nb - gg * na) / (w + na) := by
  field_simp
  ring

/-- With dl the reading bound ε, the expression 2ν/(1−ν) equals ε at ν = ε/(2+ε). Here ν stands for the bound on the pulse-height errors as a fraction of the incident height. -/
theorem pulse_height_tolerance_matches_reading_bound (dl : ℝ) (hdl : 0 < dl) (hne : 1 - dl / (2 + dl) ≠ 0) :
    2 * (dl / (2 + dl)) / (1 - dl / (2 + dl)) = dl := by
  field_simp
  ring

/-- With dl the reading error δ, the resistance inferred from Γ+δ divided by the resistance belonging to Γ, minus 1, is exactly 2δ/((1+Γ)(1−Γ−δ)). -/
theorem exact_relative_error_of_inferred_resistance (gg dl : ℝ) (hgg : 0 < gg) (hdl : 0 < dl) (hne : (1 + gg) / (1 - gg) ≠ 0)
    (hne1 : 1 - gg - dl ≠ 0) (hne2 : 1 - gg ≠ 0) (hne3 : (1 + gg) * (1 - gg - dl) ≠ 0) :
    (1 + gg + dl) / (1 - gg - dl) / ((1 + gg) / (1 - gg)) - 1 = 2 * dl / ((1 + gg) * (1 - gg - dl)) := by
  field_simp
  ring

/-- The derivative of Zs(1+Γ)/(1−Γ) with respect to Γ, taken at the true reflection coefficient and divided by Rs, equals the amplification factor (Rs+Zs)²/(2·Rs·Zs). -/
theorem relative_sensitivity_of_resistance_to_reflection (Rs Zs : ℝ) (hRs : 0 < Rs) (hZs : 0 < Zs) (hne : 1 - (Rs - Zs) / (Rs + Zs) ≠ 0) :
    deriv (fun gg ↦ Zs * (1 + gg) / (1 - gg)) ((Rs - Zs) / (Rs + Zs)) / Rs = (Rs + Zs) ^ 2 / (2 * Rs * Zs) := by
  have hder : HasDerivAt (fun gg ↦ Zs * (1 + gg) / (1 - gg)) _ ((Rs - Zs) / (Rs + Zs)) :=
    (((hasDerivAt_id' _).const_add 1).const_mul Zs).fun_div ((hasDerivAt_id' _).const_sub 1) (by positivity)
  rw [hder.deriv]
  grind

/-- With dl the reading error δ, the relative error Aδ/(1−κδ) minus its first-order term Aδ equals Aδ·κδ/(1−κδ). -/
theorem relative_error_minus_first_order_term (y w dl : ℝ) (hy : 0 < y) (hw : 0 < w) (hdl : 0 < dl) (hne : 1 - y * dl ≠ 0) :
    w * dl / (1 - y * dl) - w * dl = w * dl * y * dl / (1 - y * dl) := by
  grind

/-- The amplification factor (Rs+Zs)²/(2·Rs·Zs) equals 2 plus the mismatch term (Rs−Zs)²/(2·Rs·Zs). -/
theorem amplification_eq_two_add_mismatch_term (Rs Zs : ℝ) (hRs : 0 < Rs) (hZs : 0 < Zs) :
    (Rs + Zs) ^ 2 / (2 * Rs * Zs) = 2 + (Rs - Zs) ^ 2 / (2 * Rs * Zs) := by
  field_simp
  ring

/-- The amplification factor (Rs+Zs)²/(2·Rs·Zs) is the sum of (Rs+Zs)/(2·Rs), the term belonging to the voltage at the resistor, and (Rs+Zs)/(2·Zs), the term belonging to its current. -/
theorem amplification_eq_voltage_term_add_current_term (Rs Zs : ℝ) (hRs : 0 < Rs) (hZs : 0 < Zs) :
    (Rs + Zs) ^ 2 / (2 * Rs * Zs) = (Rs + Zs) / (2 * Rs) + (Rs + Zs) / (2 * Zs) := by
  field_simp
  ring

/-- With dl the reading error δ, the derivative of the relative error Aδ/(1−κδ) with respect to δ, at fixed A and κ, is A/(1−κδ)². -/
theorem deriv_relative_error_wrt_reading_error (y w dl : ℝ) (hy : 0 < y) (hw : 0 < w) (hdl : 0 < dl) (hne : 1 - y * dl ≠ 0)
    (hne1 : (1 - y * dl) ^ 2 ≠ 0) :
    deriv (fun dl ↦ w * dl / (1 - y * dl)) dl = w / (1 - y * dl) ^ 2 := by
  have hder : HasDerivAt (fun dl ↦ w * dl / (1 - y * dl)) _ dl :=
    ((hasDerivAt_id' _).const_mul w).fun_div (((hasDerivAt_id' _).const_mul y).const_sub 1) hne
  rw [hder.deriv]
  ring

end ErrorOfAResistanceInferredFrom
